import Mathlib

/-!
# First-order electroresistance of a ferroelectric/dielectric tunnel barrier

A ferroelectric layer (thickness xa, relative permittivity xF) and a linear dielectric (xb, xD) lie between identical metal electrodes at zero bias, with no free charge at the oxide interface. The polarisation xP is normal to the layers and points towards the dielectric. Linear Thomas–Fermi screening enters through xs, twice the screening length divided by the electrode's relative permittivity; hs = xs + xb/xD. Ds is the electric displacement.

The electron's energy shift u changes sign with the polarisation. Is is −ε₀/e times the integral of u over both layers.

Tunnelling follows WKB at normal incidence, with equal prefactors in both states and one mass m and bare barrier height U for both oxides. To first order in u/U, the logarithm of the conductance ratio (polarisation towards the dielectric over reversed) is q·Gs, with q = κe·xP/(ε₀U) and κ = √(2mU)/ħ. Gs is an area.
-/

open Real

namespace FirstOrderElectroresistanceOfAFerroelectric

/-- The area Gs, which sets the first-order logarithm of the conductance ratio, equals twice the scaled integral Is of the energy shift divided by the polarisation. -/
theorem conductance_log_area_from_integrated_energy_shift (xP xa xb xs xF xD hs Gs Ds Is : ℝ) (hxP : 0 < xP) (hxa : 0 < xa) (hxb : 0 < xb)
    (hxs : 0 < xs) (hxF : 0 < xF) (hxD : 0 < xD) (ehs : hs = xs + xb / xD)
    (eGs : Gs = xa * xb * (hs + xa / xD) / (xa + xF * hs))
    (eDs : Ds = xP * xa / (xa + xF * hs)) (eIs : Is = Ds * xb * (xs + (xa + xb) / xD) / 2) :
    Gs = 2 * Is / xP := by
  subst eIs eDs eGs ehs
  field_simp
  ring

/-- Gs is the dielectric thickness times a sum of two terms. One is proportional to the ferroelectric thickness xa, the other to xa/(xa + xF·hs). -/
theorem conductance_log_area_split_in_ferroelectric_thickness (xa xb xs xF xD hs Gs : ℝ) (hxa : 0 < xa) (hxb : 0 < xb) (hxs : 0 < xs) (hxF : 0 < xF)
    (hxD : 0 < xD) (ehs : hs = xs + xb / xD)
    (eGs : Gs = xa * xb * (hs + xa / xD) / (xa + xF * hs)) :
    Gs = xb * (xa / xD + (1 - xF / xD) * hs * xa / (xa + xF * hs)) := by
  subst eGs ehs
  field_simp
  ring

/-- Gs equals xa·xb/xF times a ratio of two expressions, each linear in the dielectric thickness xb. -/
theorem conductance_log_area_as_function_of_dielectric_thickness (xa xb xs xF xD hs Gs : ℝ) (hxa : 0 < xa) (hxb : 0 < xb) (hxs : 0 < xs) (hxF : 0 < xF)
    (hxD : 0 < xD) (ehs : hs = xs + xb / xD)
    (eGs : Gs = xa * xb * (hs + xa / xD) / (xa + xF * hs)) :
    Gs = xa / xF * xb * (xb + xD * xs + xa) / (xb + xD * (xs + xa / xF)) := by
  subst eGs ehs
  field_simp
  ring

/-- Gs equals xa·xb/xF times a ratio of two expressions, each linear in the screening parameter xs. -/
theorem conductance_log_area_as_function_of_screening_length (xa xb xs xF xD hs Gs : ℝ) (hxa : 0 < xa) (hxb : 0 < xb) (hxs : 0 < xs) (hxF : 0 < xF)
    (hxD : 0 < xD) (ehs : hs = xs + xb / xD)
    (eGs : Gs = xa * xb * (hs + xa / xD) / (xa + xF * hs)) :
    Gs = xa / xF * xb * (xs + (xa + xb) / xD) / (xs + xa / xF + xb / xD) := by
  subst eGs ehs
  field_simp
  ring

/-- Gs equals xa·(xa + xb)/xF times a ratio of two expressions, each linear in the inverse permittivity 1/xD of the dielectric. -/
theorem conductance_log_area_as_function_of_inverse_dielectric_permittivity (xa xb xs xF xD hs Gs : ℝ) (hxa : 0 < xa) (hxb : 0 < xb) (hxs : 0 < xs) (hxF : 0 < xF)
    (hxD : 0 < xD) (ehs : hs = xs + xb / xD)
    (eGs : Gs = xa * xb * (hs + xa / xD) / (xa + xF * hs)) :
    Gs = xa / xF * (xa + xb) * (1 / xD + xs / (xa + xb)) / (1 / xD + (xs + xa / xF) / xb) := by
  subst eGs ehs
  field_simp
  ring

end FirstOrderElectroresistanceOfAFerroelectric
